import Mathlib

/-!
# Main-line probability and screening parameter in the sudden ionisation of two-electron ions

A two-electron ion with nuclear charge Z (in elementary charges) starts with both electrons in the normalised hydrogenic 1s function of charge Z − s, where s is the screening parameter and 0 < s < Z. One electron is removed suddenly, with an amplitude that does not depend on the final state of the ion. The other electron is then still in its old 1s function, but its Hamiltonian is that of a one-electron ion of charge Z. Relativistic terms are left out. The main-line probability P is the probability of finding this electron in the 1s state of charge Z, P = 64 ((Z − s) Z)³ / (2Z − s)⁶. The symbol x stands for a given value of the ratio s/(2Z − s), and gpp for the second derivative of −ln P with respect to s at fixed Z.
-/

open Real

namespace MainLineProbabilityAndScreeningParameter

/-- The main-line probability 64 ((Z − s) Z)³ / (2Z − s)⁶ equals (1 − q²)³, where q = s/(2Z − s). -/
theorem main_line_probability_eq_one_sub_ratio_sq_cubed (Z s : ℝ) (hZ : 0 < Z) (hs : 0 < s) (hne : (2 * Z - s) ^ 6 ≠ 0) (hne1 : 2 * Z - s ≠ 0) :
    64 * ((Z - s) * Z) ^ 3 / (2 * Z - s) ^ 6 = (1 - (s / (2 * Z - s)) ^ 2) ^ 3 := by
  grind

/-- The screening parameter 2Zx/(1 + x) has the given value x as its ratio of screening parameter to 2Z minus screening parameter. -/
theorem screening_parameter_from_ratio (Z x : ℝ) (hZ : 0 < Z) (hx : 0 < x) (hne : 2 * Z - 2 * Z * x / (1 + x) ≠ 0) :
    2 * Z * x / (1 + x) / (2 * Z - 2 * Z * x / (1 + x)) = x := by
  field_simp
  ring

/-- The slope of −ln P with respect to the screening parameter, 3s/((2Z − s)(Z − s)), has the derivative 3(2Z² − s²)/((2Z − s)²(Z − s)²) with respect to s at fixed Z. -/
theorem deriv_of_neg_log_probability_slope (Z s gpp : ℝ) (hZ : 0 < Z) (hs : 0 < s) (hne : (2 * Z - s) ^ 2 * (Z - s) ^ 2 ≠ 0)
    (hne1 : (2 * Z - s) * (Z - s) ≠ 0)
    (egpp : gpp = 3 * (2 * Z ^ 2 - s ^ 2) / ((2 * Z - s) ^ 2 * (Z - s) ^ 2)) :
    deriv (fun s ↦ 3 * s / ((2 * Z - s) * (Z - s))) s = gpp := by
  subst egpp
  have hder : HasDerivAt (fun s ↦ 3 * s / ((2 * Z - s) * (Z - s))) _ s :=
    ((hasDerivAt_id' _).const_mul 3).fun_div (((hasDerivAt_id' _).const_sub (2 * Z)).fun_mul ((hasDerivAt_id' _).const_sub Z)) hne1
  rw [hder.deriv]
  ring

end MainLineProbabilityAndScreeningParameter
